import Mathlib

/-!
# Heat exchange between a frozen and a liquid parcel of an undercooled droplet

A thermally isolated pure metal droplet at constant pressure starts as liquid undercooled by D below its melting point. A mass fraction x freezes at once and at first keeps its own latent heat; the rest stays liquid. The phases are then held fixed while the two parcels exchange heat. Surface enthalpy is neglected. Solid and liquid have the same constant heat capacity per mass, cc, and L is the latent heat per mass. G is the constant thermal conductance between the parcels per total droplet mass, and t is the time. Temperatures are measured from the melting point: a1 is that of the frozen parcel at time t, a2 that of the liquid parcel, and m = −D + x·L/cc is their mass-weighted mean. The time constant of the exchange is tau = cc·x·(1 − x)/G.
-/

open Real

namespace HeatExchangeBetweenAFrozenAnd

/-- The exponential formula for the frozen parcel's temperature satisfies its heat balance: x·cc times the time derivative of this temperature equals −G·(a1 − a2). -/
theorem frozen_parcel_temperature_satisfies_heat_balance (x cc L D G t m tau a1 a2 : ℝ) (hx : 0 < x) (hcc : 0 < cc) (hL : 0 < L) (hD : 0 < D)
    (hG : 0 < G) (ht : 0 < t) (hne : tau ≠ 0) (hne1 : cc * x * (1 - x) / G ≠ 0)
    (em : m = (-D) + x * L / cc) (etau : tau = cc * x * (1 - x) / G)
    (ea1 : a1 = m + (1 - x) * (L / cc) * exp ((-t) / tau))
    (ea2 : a2 = m - x * (L / cc) * exp ((-t) / tau)) :
    x * cc * deriv (fun t ↦ (-D) + x * L / cc + (1 - x) * (L / cc) * exp ((-t) / (cc * x * (1 - x) / G))) t = (-G) * (a1 - a2) := by
  subst ea2 ea1 etau em
  have hder : HasDerivAt (fun t ↦ (-D) + x * L / cc + (1 - x) * (L / cc) * exp ((-t) / (cc * x * (1 - x) / G))) _ t :=
    (((hasDerivAt_id' _).fun_neg.div_const (cc * x * (1 - x) / G)).exp.const_mul ((1 - x) * (L / cc))).const_add ((-D) + x * L / cc)
  rw [hder.deriv]
  grind

/-- The exponential formula for the liquid parcel's temperature satisfies its heat balance: (1 − x)·cc times the time derivative of this temperature equals G·(a1 − a2). -/
theorem liquid_parcel_temperature_satisfies_heat_balance (x cc L D G t m tau a1 a2 : ℝ) (hx : 0 < x) (hcc : 0 < cc) (hL : 0 < L) (hD : 0 < D)
    (hG : 0 < G) (ht : 0 < t) (hne : tau ≠ 0) (hne1 : cc * x * (1 - x) / G ≠ 0)
    (em : m = (-D) + x * L / cc) (etau : tau = cc * x * (1 - x) / G)
    (ea1 : a1 = m + (1 - x) * (L / cc) * exp ((-t) / tau))
    (ea2 : a2 = m - x * (L / cc) * exp ((-t) / tau)) :
    (1 - x) * cc * deriv (fun t ↦ (-D) + x * L / cc - x * (L / cc) * exp ((-t) / (cc * x * (1 - x) / G))) t = G * (a1 - a2) := by
  subst ea2 ea1 etau em
  have hder : HasDerivAt (fun t ↦ (-D) + x * L / cc - x * (L / cc) * exp ((-t) / (cc * x * (1 - x) / G))) _ t :=
    (((hasDerivAt_id' _).fun_neg.div_const (cc * x * (1 - x) / G)).exp.const_mul (x * (L / cc))).const_sub ((-D) + x * L / cc)
  rw [hder.deriv]
  grind

/-- At time zero, the formula for the frozen parcel's temperature gives L/cc − D, measured from the melting point. -/
theorem frozen_parcel_initial_temperature (x cc L D G : ℝ) (hx : 0 < x) (hcc : 0 < cc) (hL : 0 < L) (hD : 0 < D) (hG : 0 < G)
    (hne : cc * x * (1 - x) / G ≠ 0) :
    (-D) + x * L / cc + (1 - x) * (L / cc) * exp ((-0) / (cc * x * (1 - x) / G)) = L / cc - D := by
  simp
  ring

/-- At time zero, the formula for the liquid parcel's temperature gives −D, measured from the melting point. -/
theorem liquid_parcel_initial_temperature (x cc L D G : ℝ) (hx : 0 < x) (hcc : 0 < cc) (hL : 0 < L) (hD : 0 < D) (hG : 0 < G)
    (hne : cc * x * (1 - x) / G ≠ 0) :
    (-D) + x * L / cc - x * (L / cc) * exp ((-0) / (cc * x * (1 - x) / G)) = -D := by
  simp
  ring

end HeatExchangeBetweenAFrozenAnd
